import Mathlib

/-!
# Zero misfit in Si–Ge–C and Ge–Si–Sn layers

An alloy layer lies coherently on a (001) substrate, with its top surface free. Its stress-free lattice parameter follows Vegard's law, and it is a cubic, linearly elastic solid. In Si–Ge–C, x and y are the fractions of Ge and C among all atoms, and aLs is the stress-free lattice parameter. In Ge–Si–Sn, x is the fraction of Si. sS, sG, sC and sT are the cubic lattice parameters of Si, Ge, C and Sn in the diamond structure, and sB0 is that of a general substrate. k1 and k2 are the elastic constants C₁₁ and C₁₂. ep is the in-plane misfit strain, (substrate parameter − layer parameter)/layer parameter, taken positive (tension). q is the Ge fraction among Si and Ge atoms alone, and rr is the ratio x/y for zero misfit on silicon, (sS − sC)/(sG − sS).
-/

open Real

namespace ZeroMisfitInSiGeC

/-- By Vegard's law, the lattice parameter of the Si–Ge–C layer differs from that of silicon by x(sG − sS) − y(sS − sC). -/
theorem lattice_deviation_from_silicon (x y sS sG sC aLs : ℝ) (hx : 0 < x) (hy : 0 < y) (hsS : 0 < sS) (hsG : 0 < sG)
    (hsC : 0 < sC) (eaLs : aLs = (1 - x - y) * sS + x * sG + y * sC) :
    aLs - sS = x * (sG - sS) - y * (sS - sC) := by
  subst eaLs
  ring

/-- With the Ge fraction y(sS − sC)/(sG − sS), the Vegard lattice parameter of the Si–Ge–C layer equals that of silicon. -/
theorem balanced_germanium_fraction_gives_silicon_parameter (y sS sG sC : ℝ) (hy : 0 < y) (hsS : 0 < sS) (hsG : 0 < sG) (hsC : 0 < sC)
    (hne : sG - sS ≠ 0) :
    (1 - y * (sS - sC) / (sG - sS) - y) * sS + y * (sS - sC) / (sG - sS) * sG + y * sC = sS := by
  field_simp
  ring

/-- If the carbon fraction is q/(rr + q), the Ge fraction among all atoms, q times one minus the carbon fraction, is rr times the carbon fraction. -/
theorem carbon_balance_for_germanium_counted_without_carbon (q rr : ℝ) (hq : 0 < q) (hrr : 0 < rr) :
    q * (1 - q / (rr + q)) = rr * q / (rr + q) := by
  field_simp
  ring

/-- When the strain along the surface normal is −2C₁₂/C₁₁ times the misfit, the elastic energy per volume is (C₁₁ − C₁₂)(C₁₁ + 2C₁₂)/C₁₁ times the square of the misfit. -/
theorem elastic_energy_at_relaxed_normal_strain (k1 k2 ep : ℝ) (hk1 : 0 < k1) (hk2 : 0 < k2) (hep : 0 < ep) :
    k1 * (2 * ep ^ 2 + ((-2) * k2 * ep / k1) ^ 2) / 2 + k2 * (ep ^ 2 + 2 * ep * ((-2) * k2 * ep / k1)) = (k1 - k2) * (k1 + 2 * k2) / k1 * ep ^ 2 := by
  field_simp
  ring

/-- When the strain along the surface normal is −2C₁₂/C₁₁ times the misfit, the in-plane stress from Hooke's law is (C₁₁ − C₁₂)(C₁₁ + 2C₁₂)/C₁₁ times the misfit. -/
theorem in_plane_stress_at_relaxed_normal_strain (k1 k2 ep : ℝ) (hk1 : 0 < k1) (hk2 : 0 < k2) (hep : 0 < ep) :
    k1 * ep + k2 * ep + k2 * ((-2) * k2 * ep / k1) = (k1 - k2) * (k1 + 2 * k2) / k1 * ep := by
  field_simp
  ring

/-- The Vegard lattice parameters of a Si–Ge sublayer with Ge fraction 2x and a Si–C sublayer with C fraction 2y have as their mean the lattice parameter of the Si–Ge–C alloy with fractions x and y. -/
theorem mean_parameter_of_two_sublayers_eq_alloy_parameter (x y sS sG sC aLs : ℝ) (hx : 0 < x) (hy : 0 < y) (hsS : 0 < sS) (hsG : 0 < sG)
    (hsC : 0 < sC) (eaLs : aLs = (1 - x - y) * sS + x * sG + y * sC) :
    ((1 - 2 * x) * sS + 2 * x * sG + (1 - 2 * y) * sS + 2 * y * sC) / 2 = aLs := by
  subst eaLs
  ring

/-- The derivative of the zero-misfit ratio (sS − sC)/(sG − sS) with respect to the lattice parameter of germanium is −(sS − sC)/(sG − sS)². -/
theorem deriv_zero_misfit_ratio_wrt_germanium_parameter (sS sG sC : ℝ) (hsS : 0 < sS) (hsG : 0 < sG) (hsC : 0 < sC) (hne : sG - sS ≠ 0)
    (hne1 : (sG - sS) ^ 2 ≠ 0) :
    deriv (fun sG ↦ (sS - sC) / (sG - sS)) sG = (-(sS - sC)) / (sG - sS) ^ 2 := by
  have hder : HasDerivAt (fun sG ↦ (sS - sC) / (sG - sS)) _ sG :=
    (hasDerivAt_const _ (sS - sC)).fun_div ((hasDerivAt_id' _).sub_const sS) hne
  rw [hder.deriv]
  ring

/-- The derivative of the zero-misfit ratio (sS − sC)/(sG − sS) with respect to the lattice parameter of silicon is one plus this ratio, divided by sG − sS. -/
theorem deriv_zero_misfit_ratio_wrt_silicon_parameter (sS sG sC : ℝ) (hsS : 0 < sS) (hsG : 0 < sG) (hsC : 0 < sC) (hne : sG - sS ≠ 0) :
    deriv (fun sS ↦ (sS - sC) / (sG - sS)) sS = (1 + (sS - sC) / (sG - sS)) / (sG - sS) := by
  have hder : HasDerivAt (fun sS ↦ (sS - sC) / (sG - sS)) _ sS :=
    ((hasDerivAt_id' _).sub_const sC).fun_div ((hasDerivAt_id' _).const_sub sG) hne
  rw [hder.deriv]
  field_simp
  ring

/-- With Si fraction x and Sn fraction x(sG − sS)/(sT − sG), the Vegard lattice parameter of the Ge–Si–Sn layer equals that of germanium. -/
theorem balanced_tin_fraction_gives_germanium_parameter (x sS sG sT : ℝ) (hx : 0 < x) (hsS : 0 < sS) (hsG : 0 < sG) (hsT : 0 < sT)
    (hne : sT - sG ≠ 0) :
    (1 - x - x * (sG - sS) / (sT - sG)) * sG + x * sS + x * (sG - sS) / (sT - sG) * sT = sG := by
  field_simp
  ring

/-- With the Ge fraction y(sS − sC)/(sG − sS) + (sB0 − sS)/(sG − sS), the Vegard lattice parameter of the Si–Ge–C layer equals the substrate parameter sB0. -/
theorem germanium_fraction_matching_general_substrate (y sS sG sC sB0 : ℝ) (hy : 0 < y) (hsS : 0 < sS) (hsG : 0 < sG) (hsC : 0 < sC)
    (hsB0 : 0 < sB0) (hne : sG - sS ≠ 0) :
    (1 - (y * (sS - sC) / (sG - sS) + (sB0 - sS) / (sG - sS)) - y) * sS + (y * (sS - sC) / (sG - sS) + (sB0 - sS) / (sG - sS)) * sG + y * sC = sB0 := by
  field_simp
  ring

end ZeroMisfitInSiGeC
